import Mathlib

/-!
# Growth rate and free energy of composition waves in spinodal decomposition

An isotropic, incompressible, isothermal binary mixture, such as a model amorphous HfO₂–SiO₂ film, has composition c and free-energy density f(c) + Kf|∇c|² = f(c) + (kap/2)|∇c|², so Kf = kap/2. Its mean composition c₀ lies inside the spinodal: gs = −d²f/dc² at c₀ is positive. The composition obeys ∂c/∂t = Mo∇²μ, with time t, constant mobility Mo and chemical potential μ = df/dc − 2Kf∇²c.

Consider a small wave c = c₀ + a·cos(kx) of amplitude a and wave number k. To second order in a, its free energy per volume relative to the uniform mixture is a²(kap·k² − gs)/4 = a²(2Kf·k² − gs)/4. In the linearised equation its amplitude grows at the rate R = Mo·k²(gs − 2Kf·k²). Mistakenly putting kap in place of Kf doubles the gradient term and gives the wrong rate Rw = Mo·k²(gs − 2kap·k²). These expressions are taken as given.
-/

open Real

namespace GrowthRateAndFreeEnergyOf

/-- If the amplitude evolves as a·exp(Rw·t) with the wrong rate Rw, the time derivative of the wave's second-order free energy per volume at t = 0 is −(Mo·a²k²/2)(2kap·k² − gs)(kap·k² − gs). -/
theorem free_energy_rate_under_wrong_growth_law (k gs kap Mo a : ℝ) (hk : 0 < k) (hgs : 0 < gs) (hkap : 0 < kap) (hMo : 0 < Mo)
    (ha : 0 < a) :
    deriv (fun t ↦ (a * exp (Mo * k ^ 2 * (gs - 2 * kap * k ^ 2) * t)) ^ 2 * (kap * k ^ 2 - gs) / 4) 0 = (-Mo) * a ^ 2 * k ^ 2 / 2 * (2 * kap * k ^ 2 - gs) * (kap * k ^ 2 - gs) := by
  have hder : HasDerivAt (fun t ↦ (a * exp (Mo * k ^ 2 * (gs - 2 * kap * k ^ 2) * t)) ^ 2 * (kap * k ^ 2 - gs) / 4) _ 0 :=
    (((((hasDerivAt_id' _).const_mul (Mo * k ^ 2 * (gs - 2 * kap * k ^ 2))).exp.const_mul a).fun_pow 2).mul_const (kap * k ^ 2 - gs)).div_const 4
  rw [hder.deriv]
  simp
  ring

/-- The amplitude growth rate R equals Mo·gs²/(8Kf) minus 2Mo·Kf times the square of k² − gs/(4Kf). -/
theorem growth_rate_completed_square (k gs Kf Mo : ℝ) (hk : 0 < k) (hgs : 0 < gs) (hKf : 0 < Kf) (hMo : 0 < Mo) :
    Mo * k ^ 2 * (gs - 2 * Kf * k ^ 2) = Mo * gs ^ 2 / (8 * Kf) - 2 * Mo * Kf * (k ^ 2 - gs / (4 * Kf)) ^ 2 := by
  field_simp
  ring

/-- With Kf = kap/2, the expression Mo·gs²/(8Kf) for the peak growth rate becomes Mo·gs²/(4kap). -/
theorem peak_growth_rate_in_terms_of_kap (gs kap Mo : ℝ) (hgs : 0 < gs) (hkap : 0 < kap) (hMo : 0 < Mo) :
    Mo * gs ^ 2 / (8 * (kap / 2)) = Mo * gs ^ 2 / (4 * kap) := by
  ring

/-- The product of 2R, the growth rate of the squared amplitude, and the wave's second-order free energy per volume, a²(2Kf·k² − gs)/4, equals −(Mo·a²k²/2)(2Kf·k² − gs)². -/
theorem free_energy_rate_under_correct_growth_law (k gs Kf Mo a : ℝ) (hk : 0 < k) (hgs : 0 < gs) (hKf : 0 < Kf) (hMo : 0 < Mo) (ha : 0 < a) :
    2 * Mo * k ^ 2 * (gs - 2 * Kf * k ^ 2) * a ^ 2 * (2 * Kf * k ^ 2 - gs) / 4 = (-Mo) * a ^ 2 * k ^ 2 / 2 * (2 * Kf * k ^ 2 - gs) ^ 2 := by
  ring

end GrowthRateAndFreeEnergyOf
